import Mathlib

/-!
# Algebra and calculus steps for the Speck–Seifert relation and the linewidth of an overdamped Josephson junction

An overdamped phase has periodic drift b and Gaussian white noise of strength D = μkT.

In the first two theorems, x is the phase, pt the example stationary density p = (2+cos x)/(4π), jn the constant probability current j, Dn is D, and bt the drift (j+Dp′)/p; primes denote d/dx.

In the next two, a time step of duration ep leads from x to y1 under drift b = aa−sin x and extra force hs, with mobility mob, thermal energy kT and noise xi = (y1−x)/ep−b−mob·hs. The step's Gaussian weight has exponent −ep·xi²/(4·mob·kT).

The last two concern a capacitance-free Josephson junction biased at current I above its critical current I_c; there 1+x is a = I/I_c. Two weak-noise expressions are taken as given: r² = a²/(a²−1), the squared ratio of differential to shunt resistance, and (a²+½)/(a²−1), the linewidth in units of D/π. All theorems assume x > 0.
-/

open Real

namespace AlgebraAndCalculusStepsForThe

/-- For the example density p = (2 + cos x)/(4π) and its drift b, the local mean velocity j/p equals b − D(ln p)′. -/
theorem local_mean_velocity_eq_drift_sub_log_density_slope (x Dn jn pt bt : ℝ) (hx : 0 < x) (hDn : 0 < Dn) (hjn : 0 < jn) (hne : pt ≠ 0)
    (ept : pt = (2 + cos x) / (4 * π))
    (ebt : bt = (jn + Dn * deriv (fun x ↦ (2 + cos x) / (4 * π)) x) / pt) :
    jn / pt = bt - Dn * deriv (fun x ↦ log ((2 + cos x) / (4 * π))) x := by
  subst ebt ept
  have hder1 : HasDerivAt (fun x ↦ (2 + cos x) / (4 * π)) _ x :=
    ((hasDerivAt_id' _).cos.const_add 2).div_const (4 * π)
  have hder2 : HasDerivAt (fun x ↦ log ((2 + cos x) / (4 * π))) _ x :=
    (((hasDerivAt_id' _).cos.const_add 2).div_const (4 * π)).log (by positivity)
  rw [hder1.deriv, hder2.deriv]
  ring

/-- For the example density and its drift, with mean velocity u = 2πj, the source term (b − u)p − 2Dp′ of the equation for the first displacement moment equals −Dp′ + (j − up). -/
theorem displacement_moment_source_splits (x Dn jn pt bt : ℝ) (hx : 0 < x) (hDn : 0 < Dn) (hjn : 0 < jn) (hne : pt ≠ 0)
    (ept : pt = (2 + cos x) / (4 * π))
    (ebt : bt = (jn + Dn * deriv (fun x ↦ (2 + cos x) / (4 * π)) x) / pt) :
    (bt - 2 * π * jn) * pt - 2 * Dn * deriv (fun x ↦ (2 + cos x) / (4 * π)) x = (-Dn) * deriv (fun x ↦ (2 + cos x) / (4 * π)) x + jn - 2 * π * jn * pt := by
  subst ebt ept
  have hder : HasDerivAt (fun x ↦ (2 + cos x) / (4 * π)) _ x :=
    ((hasDerivAt_id' _).cos.const_add 2).div_const (4 * π)
  rw [hder.deriv]
  grind

/-- At fixed start and end points, the derivative of the exponent of the step's Gaussian weight with respect to the extra force hs is ep·xi/(2kT). -/
theorem step_weight_exponent_deriv_force (x ep y1 hs mob kT aa xi : ℝ) (hx : 0 < x) (hep : 0 < ep) (hy1 : 0 < y1) (hhs : 0 < hs)
    (hmob : 0 < mob) (hkT : 0 < kT) (haa : 0 < aa)
    (exi : xi = (y1 - x) / ep - (aa - sin x) - mob * hs) :
    deriv (fun hs ↦ (-ep) * ((y1 - x) / ep - (aa - sin x) - mob * hs) ^ 2 / (4 * mob * kT)) hs = ep * xi / (2 * kT) := by
  subst exi
  have hder : HasDerivAt (fun hs ↦ (-ep) * ((y1 - x) / ep - (aa - sin x) - mob * hs) ^ 2 / (4 * mob * kT)) _ hs :=
    (((((hasDerivAt_id' _).const_mul mob).const_sub ((y1 - x) / ep - (aa - sin x))).fun_pow 2).const_mul (-ep)).div_const (4 * mob * kT)
  rw [hder.deriv]
  grind

/-- For the drift aa − sin x, at fixed end point and force, the derivative of the exponent of the step's Gaussian weight with respect to the starting point x is (1 − ep·cos x)·xi/(2·mob·kT). -/
theorem step_weight_exponent_deriv_starting_point (x ep y1 hs mob kT aa xi : ℝ) (hx : 0 < x) (hep : 0 < ep) (hy1 : 0 < y1) (hhs : 0 < hs)
    (hmob : 0 < mob) (hkT : 0 < kT) (haa : 0 < aa)
    (exi : xi = (y1 - x) / ep - (aa - sin x) - mob * hs) :
    deriv (fun x ↦ (-ep) * ((y1 - x) / ep - (aa - sin x) - mob * hs) ^ 2 / (4 * mob * kT)) x = (1 - ep * cos x) * xi / (2 * mob * kT) := by
  subst exi
  have hder : HasDerivAt (fun x ↦ (-ep) * ((y1 - x) / ep - (aa - sin x) - mob * hs) ^ 2 / (4 * mob * kT)) _ x :=
    (((((((hasDerivAt_id' _).const_sub y1).div_const ep).fun_sub ((hasDerivAt_id' _).sin.const_sub aa)).sub_const (mob * hs)).fun_pow 2).const_mul (-ep)).div_const (4 * mob * kT)
  rw [hder.deriv]
  grind

/-- For a = 1 + x > 1, the weak-noise linewidth expression (a² + ½)/(a² − 1) equals (3r² − 1)/2, where r² = a²/(a² − 1). -/
theorem weak_noise_linewidth_in_terms_of_resistance_ratio (x : ℝ) (hx : 0 < x) (hne : (1 + x) ^ 2 - 1 ≠ 0) :
    ((1 + x) ^ 2 + 1 / 2) / ((1 + x) ^ 2 - 1) = (3 * (1 + x) ^ 2 / ((1 + x) ^ 2 - 1) - 1) / 2 := by
  field_simp
  ring

/-- For a = 1 + x > 1, the weak-noise linewidth expression (a² + ½)/(a² − 1) equals r² = a²/(a² − 1) times the bias factor 1 + 1/(2a²). -/
theorem weak_noise_linewidth_eq_resistance_ratio_sq_mul_bias_factor (x : ℝ) (hx : 0 < x) (hne : (1 + x) ^ 2 - 1 ≠ 0) :
    ((1 + x) ^ 2 + 1 / 2) / ((1 + x) ^ 2 - 1) = (1 + x) ^ 2 / ((1 + x) ^ 2 - 1) * (1 + 1 / (2 * (1 + x) ^ 2)) := by
  field_simp

end AlgebraAndCalculusStepsForThe
